import Mathlib

/-!
# Axial stress in a straight-sided blister of a compressed film

A linear elastic film of thickness h, Young's modulus E and Poisson ratio ν (nu in the theorems, assumed positive) is under equi-biaxial compression σ. It is detached from a rigid substrate over a strip |x| < b, clamped at both edges and infinitely long in y. In von Kármán plate theory the strip buckles into a straight blister when σ exceeds σ_c = π²Ēh²/(12b²), where Ē = E/(1 − ν²). The variable s is the load ratio σ/σ_c. Stresses are thickness averages, positive in compression.

For s ≥ 1, Hooke's law with unchanged axial strain gives the axial stress σ_y along the blister as σ_y/σ = 1 − ν + ν/s. The theorems take this expression as given. The relative axial relief is 1 − σ_y/σ, whose limiting value at large s is ν.
-/

open Real

namespace AxialStressInAStraightSided

/-- At the onset of buckling, s = 1, the axial stress ratio σ_y/σ = 1 − ν + ν/s equals 1, its value in the flat film. -/
theorem axial_stress_ratio_eq_one_at_onset (nu : ℝ) (hnu : 0 < nu) :
    1 - nu + nu / 1 = 1 := by
  ring

/-- The derivative of the axial stress ratio 1 − ν + ν/s of the buckled film with respect to the load ratio s equals −ν at s = 1. -/
theorem axial_stress_ratio_slope_at_onset (nu : ℝ) (hnu : 0 < nu) :
    deriv (fun s ↦ 1 - nu + nu / s) 1 = -nu := by
  have hder : HasDerivAt (fun s ↦ 1 - nu + nu / s) _ 1 :=
    ((hasDerivAt_const _ nu).fun_div (hasDerivAt_id' _) (by positivity)).const_add (1 - nu)
  rw [hder.deriv]
  ring

/-- At twice the buckling stress, s = 2, the relative axial relief 1 − σ_y/σ equals ν/2. -/
theorem axial_relief_eq_half_nu_at_twice_buckling_stress (nu : ℝ) (hnu : 0 < nu) :
    1 - (1 - nu + nu / 2) = nu / 2 := by
  ring

end AxialStressInAStraightSided
